import Mathlib

/-!
# Sensitivity of solder joint life to the temperature extremes of a cycle

The solder joints of a ceramic ball grid array package are cycled between a lowest absolute temperature w and a highest absolute temperature x. The model of Norris–Landzberg form is taken as a premise: at fixed cycling frequency, the median number N of cycles to failure is proportional to (x − w)^(−qs) · exp(ths / x). Here qs is a positive constant, and ths = E_a / k is a positive constant with the dimension of temperature, where E_a is an energy per particle and k is Boltzmann's constant. The natural logarithm of N is then −qs · log(x − w) + ths / x, plus a term that does not depend on x or w. The theorems differentiate this temperature-dependent part of ln N.
-/

open Real

namespace SensitivityOfSolderJointLifeTo

/-- At fixed lowest temperature w, the derivative of the temperature-dependent part of ln N with respect to the highest temperature x is −(qs / (x − w) + ths / x²). -/
theorem deriv_log_life_wrt_highest_temperature (qs ths x w : ℝ) (hqs : 0 < qs) (hths : 0 < ths) (hx : 0 < x) (hw : 0 < w)
    (hne : x - w ≠ 0) :
    deriv (fun x ↦ (-qs) * log (x - w) + ths / x) x = -(qs / (x - w) + ths / x ^ 2) := by
  have hder : HasDerivAt (fun x ↦ (-qs) * log (x - w) + ths / x) _ x :=
    ((((hasDerivAt_id' _).sub_const w).log hne).const_mul (-qs)).fun_add ((hasDerivAt_const _ ths).fun_div (hasDerivAt_id' _) (by positivity))
  rw [hder.deriv]
  ring

/-- At fixed highest temperature x, the derivative of the temperature-dependent part of ln N with respect to the lowest temperature w is qs / (x − w). -/
theorem deriv_log_life_wrt_lowest_temperature (qs ths x w : ℝ) (hqs : 0 < qs) (hths : 0 < ths) (hx : 0 < x) (hw : 0 < w)
    (hne : x - w ≠ 0) :
    deriv (fun w ↦ (-qs) * log (x - w) + ths / x) w = qs / (x - w) := by
  have hder : HasDerivAt (fun w ↦ (-qs) * log (x - w) + ths / x) _ w :=
    ((((hasDerivAt_id' _).const_sub x).log hne).const_mul (-qs)).add_const (ths / x)
  rw [hder.deriv]
  ring

end SensitivityOfSolderJointLifeTo
